import Mathlib

/-!
# Grain-boundary energy in the Kobayashi–Warren–Carter model

A flat grain boundary is described by an order parameter φ, equal to 1 in the perfect crystal, and an orientation angle θ, both functions of the position along the boundary normal. The energy per unit boundary area is the integral of (al²/2)φ′² + (a²/2)(1 − φ)² + s·g(φ)·|θ′| over this position, where a prime is the derivative with respect to position and al, a and s are positive constants. The angle θ jumps by the misorientation D, in radians, at the origin, where φ has its minimum value p. The coupling g is either φ² or −ln(1 − φ); for the logarithm, the energy formula used here belongs to D ≤ 2·al·a/s. In the theorem on the order-parameter profile, x is the position, on the side x > 0; in the theorem on merging, x is the dimensionless misorientation s·D/(al·a).
-/

open Real

namespace GrainBoundaryEnergyInTheKobayashi

/-- For the profile φ(x) = 1 − (1 − p)·exp(−a·x/al), al times the slope φ′(x) equals a·(1 − p)·exp(−a·x/al), which is a·(1 − φ(x)). -/
theorem al_mul_deriv_order_parameter_profile (al a p x : ℝ) (hal : 0 < al) (ha : 0 < a) (hp : 0 < p) (hx : 0 < x) :
    al * deriv (fun x ↦ 1 - (1 - p) * exp ((-a) * x / al)) x = a * (1 - p) * exp ((-a) * x / al) := by
  have hder : HasDerivAt (fun x ↦ 1 - (1 - p) * exp ((-a) * x / al)) _ x :=
    ((((hasDerivAt_id' _).const_mul (-a)).div_const al).exp.const_mul (1 - p)).const_sub 1
  rw [hder.deriv]
  field_simp

/-- With g = φ² and X = s·D/(al·a), the energy al·a·(1 − p)² + s·p²·D takes the value al·a·X/(1 + X) at the central order parameter p = 1/(1 + X). -/
theorem energy_at_central_value_quadratic_coupling (al a s D : ℝ) (hal : 0 < al) (ha : 0 < a) (hs : 0 < s) (hD : 0 < D) :
    al * a * (1 - 1 / (1 + s * D / (al * a))) ^ 2 + s * (1 / (1 + s * D / (al * a))) ^ 2 * D = al * a * (s * D / (al * a)) / (1 + s * D / (al * a)) := by
  field_simp
  ring

/-- The derivative of the logarithmic-coupling energy formula (s·D/2)·(1 − ln(s·D/(2·al·a))) with respect to the misorientation D is −(s/2)·ln(s·D/(2·al·a)). -/
theorem deriv_energy_wrt_misorientation_log_coupling (al a s D : ℝ) (hal : 0 < al) (ha : 0 < a) (hs : 0 < s) (hD : 0 < D) :
    deriv (fun D ↦ s * D / 2 * (1 - log (s * D / (2 * al * a)))) D = (-s) / 2 * log (s * D / (2 * al * a)) := by
  have hder : HasDerivAt (fun D ↦ s * D / 2 * (1 - log (s * D / (2 * al * a)))) _ D :=
    (((hasDerivAt_id' _).const_mul s).div_const 2).fun_mul (((((hasDerivAt_id' _).const_mul s).div_const (2 * al * a)).log (by positivity)).const_sub 1)
  rw [hder.deriv]
  field_simp
  ring

/-- For the boundary energy x/(1 + x), in units of al·a, two boundaries of misorientation x/2 together have x²/((1 + x)(2 + x)) more energy than one boundary of misorientation x. -/
theorem merging_energy_release_quadratic_coupling (x : ℝ) (hx : 0 < x) :
    2 * (x / 2) / (1 + x / 2) - x / (1 + x) = x ^ 2 / ((1 + x) * (2 + x)) := by
  field_simp
  ring

end GrainBoundaryEnergyInTheKobayashi
